import Mathlib

/-!
# Top eigenvalue and loading of a weak mode in emission spectra

Emission spectra, one per wafer, are independent Gaussian vectors with known means subtracted. Their covariance is s(I + b vvᵀ), with noise variance s and a unit vector v, the true loading of a single mode. Here b is the variance of the mode in units of s, and g is the number of wavelengths divided by the number of wafers. Both numbers tend to infinity at fixed b and g.

For b > √g, the top eigenvalue of the sample covariance separates from the noise. In units of s it is y = 1/h + g/(1 − h), by the Marchenko–Pastur law, with h = 1/(1 + b). The squared cosine between estimated and true loading is c² = (1 − g/b²)/(1 + g/b). These relations are premises.
-/

open Real

namespace TopEigenvalueAndLoadingOfA

/-- With h = 1/(1 + b) inserted, the Marchenko–Pastur expression 1/h + g/(1 − h) for the top eigenvalue equals (1 + b)(1 + g/b). -/
theorem top_eigenvalue_eq_of_marchenko_pastur (b g : ℝ) (hb : 0 < b) (hg : 0 < g) (hne : 1 - 1 / (1 + b) ≠ 0) :
    1 / (1 / (1 + b)) + g / (1 - 1 / (1 + b)) = (1 + b) * (1 + g / b) := by
  grind

/-- The derivative of the top eigenvalue y = (1 + b)(1 + g/b) with respect to the mode variance b, at fixed g, is 1 − g/b². -/
theorem deriv_top_eigenvalue_wrt_mode_variance (b g : ℝ) (hb : 0 < b) (hg : 0 < g) :
    deriv (fun b ↦ (1 + b) * (1 + g / b)) b = 1 - g / b ^ 2 := by
  have hder : HasDerivAt (fun b ↦ (1 + b) * (1 + g / b)) _ b :=
    ((hasDerivAt_id' _).const_add 1).fun_mul (((hasDerivAt_const _ g).fun_div (hasDerivAt_id' _) (by positivity)).const_add 1)
  rw [hder.deriv]
  field_simp
  ring

/-- The derivative of the squared cosine c² = (1 − g/b²)/(1 + g/b) with respect to the mode variance b, at fixed g, is g(b² + 2b + g)/(b²(b + g)²). -/
theorem deriv_squared_cosine_wrt_mode_variance (b g : ℝ) (hb : 0 < b) (hg : 0 < g) :
    deriv (fun b ↦ (1 - g / b ^ 2) / (1 + g / b)) b = g * (b ^ 2 + 2 * b + g) / (b ^ 2 * (b + g) ^ 2) := by
  have hder : HasDerivAt (fun b ↦ (1 - g / b ^ 2) / (1 + g / b)) _ b :=
    (((hasDerivAt_const _ g).fun_div ((hasDerivAt_id' _).fun_pow 2) (by positivity)).const_sub 1).fun_div (((hasDerivAt_const _ g).fun_div (hasDerivAt_id' _) (by positivity)).const_add 1) (by positivity)
  rw [hder.deriv]
  field_simp
  ring

end TopEigenvalueAndLoadingOfA
